import Mathlib

/-!
# Electron current and impact ionisation in a reverse-biased p–n junction

A steady current flows through the depletion region of a reverse-biased p–n junction. Inside the region, electron–hole pairs arise by impact ionisation alone and do not recombine. An electron creates αₙ pairs per unit length of drift, a hole αₚ, and the ratio k = αₚ/αₙ is constant and different from 1. Position is measured by s, the integral of αₙ over the length from the p-side edge of the depletion region to the point considered; S is its value at the n-side edge. All currents are magnitudes of current densities: Jn is the electron current at s, Jn0 the electron current entering at the p-side edge, Jp0 the hole current entering at the n-side edge. The total current, electrons plus holes, is the same at every position and is called J or Jtot.
-/

open Real

namespace ElectronCurrentAndImpactIonisationIn

/-- The exponential expression for the electron current Jn has the derivative (1 − k)·Jn + k·J with respect to s, as the current balance requires. -/
theorem electron_current_satisfies_balance_equation (s k J Jn0 Jn : ℝ) (hs : 0 < s) (hk : 0 < k) (hJ : 0 < J) (hJn0 : 0 < Jn0)
    (hne : 1 - k ≠ 0)
    (eJn : Jn = (Jn0 + k * J / (1 - k)) * exp ((1 - k) * s) - k * J / (1 - k)) :
    deriv (fun s ↦ (Jn0 + k * J / (1 - k)) * exp ((1 - k) * s) - k * J / (1 - k)) s = (1 - k) * Jn + k * J := by
  subst eJn
  have hder : HasDerivAt (fun s ↦ (Jn0 + k * J / (1 - k)) * exp ((1 - k) * s) - k * J / (1 - k)) _ s :=
    (((hasDerivAt_id' _).const_mul (1 - k)).exp.const_mul (Jn0 + k * J / (1 - k))).sub_const (k * J / (1 - k))
  rw [hder.deriv]
  field_simp
  ring

/-- At s = 0, the expression for the electron current equals the injected electron current Jn0. -/
theorem electron_current_at_p_side_edge (k J Jn0 : ℝ) (hk : 0 < k) (hJ : 0 < J) (hJn0 : 0 < Jn0) (hne : 1 - k ≠ 0) :
    (Jn0 + k * J / (1 - k)) * exp ((1 - k) * 0) - k * J / (1 - k) = Jn0 := by
  norm_num

/-- With the total current Jtot given by the stated formula in Jn0, Jp0, k and S, the expression for the electron current at s = S equals Jtot minus the injected hole current Jp0. -/
theorem electron_current_at_n_side_edge (S k Jn0 Jp0 Jtot : ℝ) (hS : 0 < S) (hk : 0 < k) (hJn0 : 0 < Jn0) (hJp0 : 0 < Jp0)
    (hne : 1 - k * exp ((1 - k) * S) ≠ 0) (hne1 : 1 - k ≠ 0)
    (eJtot : Jtot = (Jp0 + Jn0 * exp ((1 - k) * S)) * (1 - k) / (1 - k * exp ((1 - k) * S))) :
    (Jn0 + k * Jtot / (1 - k)) * exp ((1 - k) * S) - k * Jtot / (1 - k) = Jtot - Jp0 := by
  subst eJtot
  field_simp
  ring

end ElectronCurrentAndImpactIonisationIn
